import Mathlib

/-!
# Read threshold of a NAND cell under series resistance

In a planar NAND string, the selected cell is in triode with constant mobility, and the unselected cells act as ohmic resistors. The read threshold is the word-line voltage at which the string carries the fixed sensing current i. Potentials are measured from the source line, and the bit line is held at VB. Rs and Rd are the total series resistances on the source and drain sides of the selected cell, and r is a resistance added on one side. Dx = VB − i·(Rs + Rd) is the cell's drain-source voltage before any such addition, and VGx is the read threshold there. The gain b is mobility times gate capacitance per area times channel width over channel length. VT is the cell's constant local threshold, from gate to channel. Where eta appears, a linear body effect makes this threshold VT + eta·V at channel potential V.
-/

open Real

namespace ReadThresholdOfANandCell

/-- With the gate at the voltage VGx, the triode formula gives a cell current equal to the sensing current i. -/
theorem read_threshold_satisfies_triode_equation (i b VT VB Rs Rd Dx VGx : ℝ) (hi : 0 < i) (hb : 0 < b) (hVT : 0 < VT) (hVB : 0 < VB)
    (hRs : 0 < Rs) (hRd : 0 < Rd) (hne : b * Dx ≠ 0) (eDx : Dx = VB - i * (Rs + Rd))
    (eVGx : VGx = VT + i * Rs + i / (b * Dx) + Dx / 2) :
    b * ((VGx - VT - i * Rs) * Dx - Dx ^ 2 / 2) = i := by
  subst eVGx eDx
  grind

/-- Without body effect, the derivative of the read threshold with respect to the source-side resistance is i²/(b·Dx²) + i/2. -/
theorem read_threshold_rate_source_side (i b VT VB Rs Rd Dx : ℝ) (hi : 0 < i) (hb : 0 < b) (hVT : 0 < VT) (hVB : 0 < VB)
    (hRs : 0 < Rs) (hRd : 0 < Rd) (hne : b * (VB - i * (Rs + Rd)) ≠ 0)
    (hne1 : b * Dx ^ 2 ≠ 0) (eDx : Dx = VB - i * (Rs + Rd)) :
    deriv (fun Rs ↦ VT + i * Rs + i / (b * (VB - i * (Rs + Rd))) + (VB - i * (Rs + Rd)) / 2) Rs = i ^ 2 / (b * Dx ^ 2) + i / 2 := by
  subst eDx
  have hder : HasDerivAt (fun Rs ↦ VT + i * Rs + i / (b * (VB - i * (Rs + Rd))) + (VB - i * (Rs + Rd)) / 2) _ Rs :=
    ((((hasDerivAt_id' _).const_mul i).const_add VT).fun_add ((hasDerivAt_const _ i).fun_div (((((hasDerivAt_id' _).add_const Rd).const_mul i).const_sub VB).const_mul b) hne)).fun_add (((((hasDerivAt_id' _).add_const Rd).const_mul i).const_sub VB).div_const 2)
  rw [hder.deriv]
  field_simp
  ring

/-- Without body effect, the derivative of the read threshold with respect to the drain-side resistance is i²/(b·Dx²) − i/2. -/
theorem read_threshold_rate_drain_side (i b VT VB Rs Rd Dx : ℝ) (hi : 0 < i) (hb : 0 < b) (hVT : 0 < VT) (hVB : 0 < VB)
    (hRs : 0 < Rs) (hRd : 0 < Rd) (hne : b * (VB - i * (Rs + Rd)) ≠ 0)
    (hne1 : b * Dx ^ 2 ≠ 0) (eDx : Dx = VB - i * (Rs + Rd)) :
    deriv (fun Rd ↦ VT + i * Rs + i / (b * (VB - i * (Rs + Rd))) + (VB - i * (Rs + Rd)) / 2) Rd = i ^ 2 / (b * Dx ^ 2) - i / 2 := by
  subst eDx
  have hder : HasDerivAt (fun Rd ↦ VT + i * Rs + i / (b * (VB - i * (Rs + Rd))) + (VB - i * (Rs + Rd)) / 2) _ Rd :=
    (((hasDerivAt_const _ i).fun_div (((((hasDerivAt_id' _).const_add Rs).const_mul i).const_sub VB).const_mul b) hne).const_add (VT + i * Rs)).fun_add (((((hasDerivAt_id' _).const_add Rs).const_mul i).const_sub VB).div_const 2)
  rw [hder.deriv]
  field_simp
  ring

/-- Without body effect, the source-side rate of the read threshold minus the drain-side rate equals the sensing current i. -/
theorem source_rate_sub_drain_rate_eq_current (i b VT VB Rs Rd : ℝ) (hi : 0 < i) (hb : 0 < b) (hVT : 0 < VT) (hVB : 0 < VB)
    (hRs : 0 < Rs) (hRd : 0 < Rd) (hne : b * (VB - i * (Rs + Rd)) ≠ 0) :
    deriv (fun Rs ↦ VT + i * Rs + i / (b * (VB - i * (Rs + Rd))) + (VB - i * (Rs + Rd)) / 2) Rs - deriv (fun Rd ↦ VT + i * Rs + i / (b * (VB - i * (Rs + Rd))) + (VB - i * (Rs + Rd)) / 2) Rd = i := by
  have hder1 : HasDerivAt (fun Rs ↦ VT + i * Rs + i / (b * (VB - i * (Rs + Rd))) + (VB - i * (Rs + Rd)) / 2) _ Rs :=
    ((((hasDerivAt_id' _).const_mul i).const_add VT).fun_add ((hasDerivAt_const _ i).fun_div (((((hasDerivAt_id' _).add_const Rd).const_mul i).const_sub VB).const_mul b) hne)).fun_add (((((hasDerivAt_id' _).add_const Rd).const_mul i).const_sub VB).div_const 2)
  have hder2 : HasDerivAt (fun Rd ↦ VT + i * Rs + i / (b * (VB - i * (Rs + Rd))) + (VB - i * (Rs + Rd)) / 2) _ Rd :=
    (((hasDerivAt_const _ i).fun_div (((((hasDerivAt_id' _).const_add Rs).const_mul i).const_sub VB).const_mul b) hne).const_add (VT + i * Rs)).fun_add (((((hasDerivAt_id' _).const_add Rs).const_mul i).const_sub VB).div_const 2)
  rw [hder1.deriv, hder2.deriv]
  ring

/-- Without body effect, adding a finite resistance r on the drain side changes the read threshold by i²·r/(b·Dx·(Dx − i·r)) − i·r/2. -/
theorem read_threshold_shift_drain_side (i b VT VB Rs Rd r Dx VGx : ℝ) (hi : 0 < i) (hb : 0 < b) (hVT : 0 < VT) (hVB : 0 < VB)
    (hRs : 0 < Rs) (hRd : 0 < Rd) (hr : 0 < r) (hne : b * Dx ≠ 0)
    (hne1 : b * (VB - i * (Rs + (Rd + r))) ≠ 0) (hne2 : b * Dx * (Dx - i * r) ≠ 0)
    (eDx : Dx = VB - i * (Rs + Rd)) (eVGx : VGx = VT + i * Rs + i / (b * Dx) + Dx / 2) :
    VT + i * Rs + i / (b * (VB - i * (Rs + (Rd + r)))) + (VB - i * (Rs + (Rd + r))) / 2 - VGx = i ^ 2 * r / (b * Dx * (Dx - i * r)) - i * r / 2 := by
  subst eVGx eDx
  grind

/-- Without body effect, adding a finite resistance r on the source side changes the read threshold by i²·r/(b·Dx·(Dx − i·r)) + i·r/2. -/
theorem read_threshold_shift_source_side (i b VT VB Rs Rd r Dx VGx : ℝ) (hi : 0 < i) (hb : 0 < b) (hVT : 0 < VT) (hVB : 0 < VB)
    (hRs : 0 < Rs) (hRd : 0 < Rd) (hr : 0 < r) (hne : b * Dx ≠ 0)
    (hne1 : b * (VB - i * (Rs + r + Rd)) ≠ 0) (hne2 : b * Dx * (Dx - i * r) ≠ 0)
    (eDx : Dx = VB - i * (Rs + Rd)) (eVGx : VGx = VT + i * Rs + i / (b * Dx) + Dx / 2) :
    VT + i * (Rs + r) + i / (b * (VB - i * (Rs + r + Rd))) + (VB - i * (Rs + r + Rd)) / 2 - VGx = i ^ 2 * r / (b * Dx * (Dx - i * r)) + i * r / 2 := by
  subst eVGx eDx
  grind

/-- With a linear body effect, the derivative of the read threshold with respect to the source-side resistance is i²/(b·Dx²) + (1 + eta)·i/2. -/
theorem read_threshold_rate_source_side_with_body_effect (i b VT VB Rs Rd eta Dx : ℝ) (hi : 0 < i) (hb : 0 < b) (hVT : 0 < VT) (hVB : 0 < VB)
    (hRs : 0 < Rs) (hRd : 0 < Rd) (heta : 0 < eta) (hne : b * (VB - i * (Rs + Rd)) ≠ 0)
    (hne1 : b * Dx ^ 2 ≠ 0) (eDx : Dx = VB - i * (Rs + Rd)) :
    deriv (fun Rs ↦ VT + (1 + eta) * (i * Rs + (VB - i * (Rs + Rd)) / 2) + i / (b * (VB - i * (Rs + Rd)))) Rs = i ^ 2 / (b * Dx ^ 2) + (1 + eta) * i / 2 := by
  subst eDx
  have hder : HasDerivAt (fun Rs ↦ VT + (1 + eta) * (i * Rs + (VB - i * (Rs + Rd)) / 2) + i / (b * (VB - i * (Rs + Rd)))) _ Rs :=
    (((((hasDerivAt_id' _).const_mul i).fun_add (((((hasDerivAt_id' _).add_const Rd).const_mul i).const_sub VB).div_const 2)).const_mul (1 + eta)).const_add VT).fun_add ((hasDerivAt_const _ i).fun_div (((((hasDerivAt_id' _).add_const Rd).const_mul i).const_sub VB).const_mul b) hne)
  rw [hder.deriv]
  field_simp
  ring

/-- With a linear body effect, the derivative of the read threshold with respect to the drain-side resistance is i²/(b·Dx²) − (1 + eta)·i/2. -/
theorem read_threshold_rate_drain_side_with_body_effect (i b VT VB Rs Rd eta Dx : ℝ) (hi : 0 < i) (hb : 0 < b) (hVT : 0 < VT) (hVB : 0 < VB)
    (hRs : 0 < Rs) (hRd : 0 < Rd) (heta : 0 < eta) (hne : b * (VB - i * (Rs + Rd)) ≠ 0)
    (hne1 : b * Dx ^ 2 ≠ 0) (eDx : Dx = VB - i * (Rs + Rd)) :
    deriv (fun Rd ↦ VT + (1 + eta) * (i * Rs + (VB - i * (Rs + Rd)) / 2) + i / (b * (VB - i * (Rs + Rd)))) Rd = i ^ 2 / (b * Dx ^ 2) - (1 + eta) * i / 2 := by
  subst eDx
  have hder : HasDerivAt (fun Rd ↦ VT + (1 + eta) * (i * Rs + (VB - i * (Rs + Rd)) / 2) + i / (b * (VB - i * (Rs + Rd)))) _ Rd :=
    ((((((((hasDerivAt_id' _).const_add Rs).const_mul i).const_sub VB).div_const 2).const_add (i * Rs)).const_mul (1 + eta)).const_add VT).fun_add ((hasDerivAt_const _ i).fun_div (((((hasDerivAt_id' _).const_add Rs).const_mul i).const_sub VB).const_mul b) hne)
  rw [hder.deriv]
  field_simp
  ring

end ReadThresholdOfANandCell
